import Mathlib

/-!
# Etching of contact holes: sensitivities to depth readings and hole diameter

Cylindrical holes of constant diameter D are etched through a mask of zero thickness. Neutrals collide only with the walls, scattering diffusely, and react at the bottom with constant probability S. The etch rate, initially R₀, is proportional to their flux at the bottom. With the transmission probability modelled as 1/(1 + 3z/(4D)), the depth z at time t obeys z + qz² = R₀t, where q = 3S/(8D).

The depths y1 and y2 are measured at times p1 and p2. With nf = p2·y1 − p1·y2 and mf = p1·y2² − p2·y1², the value of q inferred from them is qf = nf/mf. The variable w = qz is a dimensionless depth, and w/(1 + 2w) is the diameter sensitivity E = d ln z/d ln D at fixed t, R₀ and S. The theorems take these expressions for qf and E as given.
-/

open Real

namespace EtchingOfContactHolesSensitivitiesTo

/-- For positive depths and times and nonzero nf and mf, the partial derivative of the inferred coefficient qf with respect to the first depth y1, divided by qf, equals p2/nf + 2·p2·y1/mf. -/
theorem log_derivative_of_quadratic_coefficient_wrt_first_depth (y1 y2 p1 p2 mf nf qf : ℝ) (hy1 : 0 < y1) (hy2 : 0 < y2) (hp1 : 0 < p1) (hp2 : 0 < p2)
    (hne : mf ≠ 0) (hne1 : qf ≠ 0) (hne2 : p1 * y2 ^ 2 - p2 * y1 ^ 2 ≠ 0) (hne3 : nf ≠ 0)
    (emf : mf = p1 * y2 ^ 2 - p2 * y1 ^ 2) (enf : nf = p2 * y1 - p1 * y2)
    (eqf : qf = nf / mf) :
    deriv (fun y1 ↦ (p2 * y1 - p1 * y2) / (p1 * y2 ^ 2 - p2 * y1 ^ 2)) y1 / qf = p2 / nf + 2 * p2 * y1 / mf := by
  subst eqf enf emf
  have hder : HasDerivAt (fun y1 ↦ (p2 * y1 - p1 * y2) / (p1 * y2 ^ 2 - p2 * y1 ^ 2)) _ y1 :=
    (((hasDerivAt_id' _).const_mul p2).sub_const (p1 * y2)).fun_div ((((hasDerivAt_id' _).fun_pow 2).const_mul p2).const_sub (p1 * y2 ^ 2)) hne2
  rw [hder.deriv]
  field_simp
  ring

/-- For positive depths and times and nonzero nf and mf, the partial derivative of the inferred coefficient qf with respect to the second depth y2, divided by qf, equals −p1/nf − 2·p1·y2/mf. -/
theorem log_derivative_of_quadratic_coefficient_wrt_second_depth (y1 y2 p1 p2 mf nf qf : ℝ) (hy1 : 0 < y1) (hy2 : 0 < y2) (hp1 : 0 < p1) (hp2 : 0 < p2)
    (hne : mf ≠ 0) (hne1 : qf ≠ 0) (hne2 : p1 * y2 ^ 2 - p2 * y1 ^ 2 ≠ 0) (hne3 : nf ≠ 0)
    (emf : mf = p1 * y2 ^ 2 - p2 * y1 ^ 2) (enf : nf = p2 * y1 - p1 * y2)
    (eqf : qf = nf / mf) :
    deriv (fun y2 ↦ (p2 * y1 - p1 * y2) / (p1 * y2 ^ 2 - p2 * y1 ^ 2)) y2 / qf = (-p1) / nf - 2 * p1 * y2 / mf := by
  subst eqf enf emf
  have hder : HasDerivAt (fun y2 ↦ (p2 * y1 - p1 * y2) / (p1 * y2 ^ 2 - p2 * y1 ^ 2)) _ y2 :=
    (((hasDerivAt_id' _).const_mul p1).const_sub (p2 * y1)).fun_div ((((hasDerivAt_id' _).fun_pow 2).const_mul p1).sub_const (p2 * y1 ^ 2)) hne2
  rw [hder.deriv]
  field_simp
  ring

/-- For w > 0, the diameter sensitivity E = w/(1 + 2w) falls short of 1/2 by exactly 1/(2(1 + 2w)). -/
theorem gap_between_one_half_and_diameter_sensitivity (w : ℝ) (hw : 0 < w) :
    1 / 2 - w / (1 + 2 * w) = 1 / (2 * (1 + 2 * w)) := by
  field_simp
  ring

/-- For w > 0, the derivative of the diameter sensitivity E = w/(1 + 2w) with respect to the dimensionless depth w is 1/(1 + 2w)². -/
theorem derivative_of_diameter_sensitivity_wrt_dimensionless_depth (w : ℝ) (hw : 0 < w) :
    deriv (fun w ↦ w / (1 + 2 * w)) w = 1 / (1 + 2 * w) ^ 2 := by
  have hder : HasDerivAt (fun w ↦ w / (1 + 2 * w)) _ w :=
    (hasDerivAt_id' _).fun_div (((hasDerivAt_id' _).const_mul 2).const_add 1) (by positivity)
  rw [hder.deriv]
  ring

end EtchingOfContactHolesSensitivitiesTo
